import Mathlib

/-!
# Nordheim resistivity of mixed silicides: density of states and slopes in composition

In a mixed silicide, two metals occupy the metal sites at random, the second with fraction x. Electrons in one isotropic parabolic band scatter from this disorder. The band and its Fermi surface do not depend on x.

En is the electron energy measured from the band bottom, and mu = m/ħ² with m the band mass, so the wave number is k = √(2·mu·En). K is the coefficient of the disorder resistivity K·x·(1 − x) in the Born approximation. B is the coefficient of the third-order correction B·x·(1 − x)·(1 − 2x) to this resistivity. For a background resistivity linear in x, dr is its value at x = 1 minus its value at x = 0.
-/

open Real

namespace NordheimResistivityOfMixedSilicidesDensity

/-- The k-space volume per unit solid angle, k³/3 with k = √(2·mu·En), has the derivative mu·k with respect to the energy En. -/
theorem deriv_k_space_volume_per_solid_angle (mu En : ℝ) (hmu : 0 < mu) (hEn : 0 < En) :
    deriv (fun En ↦ (√(2 * mu * En)) ^ 3 / 3) En = mu * √(2 * mu * En) := by
  have hder : HasDerivAt (fun En ↦ (√(2 * mu * En)) ^ 3 / 3) _ En :=
    ((((hasDerivAt_id' _).const_mul (2 * mu)).sqrt (by positivity)).fun_pow 3).div_const 3
  rw [hder.deriv]
  field_simp
  ring

/-- For positive K and B, the disorder resistivity with its third-order correction has the slope −B/2 in x at x = 1/2. -/
theorem disorder_resistivity_slope_at_half_with_third_order_term (K B : ℝ) (hK : 0 < K) (hB : 0 < B) :
    deriv (fun x ↦ K * x * (1 - x) + B * x * (1 - x) * (1 - 2 * x)) (1 / 2) = (-B) / 2 := by
  have hder : HasDerivAt (fun x ↦ K * x * (1 - x) + B * x * (1 - x) * (1 - 2 * x)) _ (1 / 2) :=
    (((hasDerivAt_id' _).const_mul K).fun_mul ((hasDerivAt_id' _).const_sub 1)).fun_add ((((hasDerivAt_id' _).const_mul B).fun_mul ((hasDerivAt_id' _).const_sub 1)).fun_mul (((hasDerivAt_id' _).const_mul 2).const_sub 1))
  rw [hder.deriv]
  ring

/-- For positive dr and K, the sum of the background change dr·x and the disorder resistivity K·x·(1 − x) has zero slope in x at x = 1/2 + dr/(2K). -/
theorem total_resistivity_stationary_with_linear_background (dr K : ℝ) (hdr : 0 < dr) (hK : 0 < K) :
    deriv (fun x ↦ dr * x + K * x * (1 - x)) (1 / 2 + dr / (2 * K)) = 0 := by
  have hder : HasDerivAt (fun x ↦ dr * x + K * x * (1 - x)) _ (1 / 2 + dr / (2 * K)) :=
    ((hasDerivAt_id' _).const_mul dr).fun_add (((hasDerivAt_id' _).const_mul K).fun_mul ((hasDerivAt_id' _).const_sub 1))
  rw [hder.deriv]
  field_simp
  ring

end NordheimResistivityOfMixedSilicidesDensity
